import Mathlib

/-!
# Three-photon decay of orthopositronium: photon spectrum and rate

Orthopositronium at rest in an nS state decays into three photons, treated at lowest order with ħ = c = 1. Here mm is the electron mass, al the fine-structure constant, e² = 4π·al, and n the principal quantum number.

For a photon of energy ω, q = 1 − ω/mm. The squared amplitude, summed over helicities and averaged over spin, is (64/3)·e⁶·W/mm², where W is a sum of three terms depending on the scaled energies xᵢ = ωᵢ/mm. Integrating W at fixed ω gives the unnormalised spectrum Fq; Aq is the contribution where this photon's helicity is opposite to the other two.

Taken as given are the closed forms of Aq and Fq, the squared wavefunction at zero separation |ψ(0)|² = (mm·al/2)³/(π·n³), the phase space mm²/(32π³)·dx₁dx₂, and the integral π² − 9 of W over the allowed energies. log is the natural logarithm.
-/

open Real

namespace ThreePhotonDecayOfOrthopositroniumPhoton

/-- For q > 0 and q ≠ 1, the difference between 2 and the unnormalised photon spectrum Fq equals 2q·[2(−log q − (1 − q))/(1 − q)² − (1 − q)/(1 + q)² + 2q·log q/(1 + q)³]. -/
theorem two_minus_photon_spectrum_eq (q Aq Fq : ℝ) (hq : 0 < q) (hne : 1 - q ≠ 0) (hne1 : (1 - q) ^ 2 ≠ 0)
    (eAq : Aq = 2 * q * (1 - q) / (1 + q) ^ 2 - 4 * q ^ 2 * log q / (1 + q) ^ 3)
    (eFq : Fq = Aq + 2 * (1 + q) / (1 - q) + 4 * q * log q / (1 - q) ^ 2) :
    2 - Fq = 2 * q * (2 * ((-log q) - (1 - q)) / (1 - q) ^ 2 - (1 - q) / (1 + q) ^ 2 + 2 * q * log q / (1 + q) ^ 3) := by
  subst eFq eAq
  field_simp
  ring

/-- The product of |ψ(0)|², the spinor normalisation 1/(4·mm²), the identical-photon factor 1/6, the squared-amplitude coefficient (64/3)·(4π·al)³/mm², the phase-space factor mm²/(32π³) and the integral π² − 9 equals the Ore–Powell rate 2(π² − 9)·mm·al⁶/(9π·n³). -/
theorem decay_rate_factors_multiply_to_ore_powell_rate (mm al n : ℝ) (hmm : 0 < mm) (hal : 0 < al) (hn : 0 < n) :
    (mm * al / 2) ^ 3 / (π * n ^ 3) / (4 * mm ^ 2) * (1 / 6) * (64 / 3) * (4 * π * al) ^ 3 / mm ^ 2 * mm ^ 2 / (32 * π ^ 3) * (π ^ 2 - 9) = 2 * (π ^ 2 - 9) * mm * al ^ 6 / (9 * π * n ^ 3) := by
  field_simp
  ring

end ThreePhotonDecayOfOrthopositroniumPhoton
